import Mathlib

/-!
# Ionisation of frozen-out acceptors in a p-type depletion layer

A p-type semiconductor in thermal equilibrium contains independent acceptors with a single level, frozen out in the neutral bulk. A positive surface potential ψₛ, measured from the bulk, lowers the electron energies and raises the ionised fraction near the surface. E_A and E_F are the acceptor level and the Fermi level in the bulk, q is the elementary charge and kT the thermal energy.

At local potential ψ, en = (E_A − qψ − E_F)/kT is the reduced acceptor energy relative to the Fermi level. The number g of equally energetic states of a neutral acceptor is its statistical weight; the single ionised state has weight exp(−en). At the surface, u = qψₛ/kT is the reduced potential, and a = g exp[(E_A − E_F)/kT] is the bulk ratio of neutral to ionised acceptors. With free holes neglected, the squared depletion charge per area is proportional to the effective surface potential u − ln[(1 + a)/(1 + a exp(−u))], in units of kT/q.
-/

open Real

namespace IonisationOfFrozenOutAcceptorsIn

/-- The negative derivative of the logarithm of the summed statistical weights of an acceptor, with respect to its reduced energy en, is the ionised fraction 1/(1 + g exp(en)). -/
theorem ionised_fraction_eq_neg_deriv_log_weight_sum (en g : ℝ) (hen : 0 < en) (hg : 0 < g) :
    -deriv (fun en ↦ log (g + exp (-en))) en = 1 / (1 + g * exp en) := by
  have hder : HasDerivAt (fun en ↦ log (g + exp (-en))) _ en :=
    ((hasDerivAt_id' _).fun_neg.exp.const_add g).log (by positivity)
  rw [hder.deriv]
  simp only [Real.exp_add, Real.exp_sub, Real.exp_neg]
  field_simp
  ring

/-- The derivative of the reduced effective surface potential with respect to the reduced surface potential u is the ionised fraction of the acceptors at the surface, 1/(1 + a exp(−u)). -/
theorem deriv_effective_surface_potential_eq_ionised_fraction (u a : ℝ) (hu : 0 < u) (ha : 0 < a) :
    deriv (fun u ↦ u - log ((1 + a) / (1 + a * exp (-u)))) u = 1 / (1 + a * exp (-u)) := by
  have hder : HasDerivAt (fun u ↦ u - log ((1 + a) / (1 + a * exp (-u)))) _ u :=
    (hasDerivAt_id' _).fun_sub (((hasDerivAt_const _ (1 + a)).fun_div (((hasDerivAt_id' _).fun_neg.exp.const_mul a).const_add 1) (by positivity)).log (by positivity))
  rw [hder.deriv]
  field_simp
  ring

end IonisationOfFrozenOutAcceptorsIn
